import Mathlib

/-!
# On-axis potentials of the MNDO point-charge dipole and linear quadrupole

In the MNDO multipole scheme, a product of two Slater orbitals on one atom is replaced by point charges, here on the z axis with the nucleus at the origin. Orbital products count as positive densities, lengths are in bohr, and a unit charge has potential 1/r. The product s·p_z becomes a dipole pair: +1/2 at z = D₁ and −1/2 at z = −D₁. The product p_z·p_z becomes a unit charge at the origin plus a linear quadrupole: +1/4 at each of z = ±2D₂ and −1/2 at the origin.

In both theorems y > 0 is the distance from the nucleus to the observation point on the positive z axis. For the dipole, d > 0 is D₁, each charge's distance from the nucleus. For the quadrupole, d > 0 is D₂, half of each outer charge's distance from the nucleus.
-/

open Real

namespace OnAxisPotentialsOfTheMndo

/-- At an axial point beyond the charges (y > d), the Coulomb potentials of +1/2 at z = d and −1/2 at z = −d add up to d/(y² − d²). -/
theorem dipole_pair_potential_on_axis (y d : ℝ) (hy : 0 < y) (hd : 0 < d) (hne : y - d ≠ 0) (hne1 : y ^ 2 - d ^ 2 ≠ 0) :
    (1 / (y - d) - 1 / (y + d)) / 2 = d / (y ^ 2 - d ^ 2) := by
  field_simp
  ring

/-- At an axial point beyond the charges (y > 2d), the Coulomb potentials of +1/4 at each of z = ±2d and −1/2 at the origin add up to 2d²/(y(y² − 4d²)). -/
theorem linear_quadrupole_potential_on_axis (y d : ℝ) (hy : 0 < y) (hd : 0 < d) (hne : y - 2 * d ≠ 0)
    (hne1 : y * (y ^ 2 - 4 * d ^ 2) ≠ 0) :
    (1 / (y - 2 * d) + 1 / (y + 2 * d)) / 4 - 1 / (2 * y) = 2 * d ^ 2 / (y * (y ^ 2 - 4 * d ^ 2)) := by
  grind

end OnAxisPotentialsOfTheMndo
